import Mathlib

/-!
# Logarithmic creep of a gain-cell storage node

A gain-cell storage node charges from a bitline at voltage V_B through a long, uniform n-channel transistor in weak inversion. Wordline, body and bitline voltages, temperature and capacitance are constant. Electrons obey Boltzmann statistics and diffuse, supplying the node's only current. The node voltage V then obeys C dV/dt = K(exp(−V/U) − exp(−V_B/U)), with K constant. For a high bitline this gives the creep law V = V₁ + U ln(1 + t/τ).

Symbols: ts is the time t; csy the node capacitance C; vsy the starting voltage V₁; us the thermal voltage U = kT/q; taus the time constant τ = CU/I₁, with I₁ the initial current; Xs is X = exp((V_B − V₁)/U); rs is the initial rate of rise r = I₁/C = U/τ; z is t/τ. Also, x denotes exp((V − V₁)/U).
-/

open Real

namespace LogarithmicCreepOfAGainCell

/-- For X ≠ 1, the voltage V = V₁ + U ln x with x = X − (X − 1) exp(−t/((X − 1)τ)) satisfies C dV/dt = I₁ (exp(−V/U) − exp(−V_B/U)) / (exp(−V₁/U) − exp(−V_B/U)). Here I₁ is written as CU/τ, exp(−V/U) as exp(−V₁/U)/x, and exp(−V_B/U) as exp(−V₁/U)/X. -/
theorem node_voltage_satisfies_charging_equation (ts taus us csy vsy Xs : ℝ) (hts : 0 < ts) (htaus : 0 < taus) (hus : 0 < us)
    (hcsy : 0 < csy) (hvsy : 0 < vsy) (hXs : 0 < Xs) (hne : (Xs - 1) * taus ≠ 0)
    (hne1 : exp ((-vsy) / us) - exp ((-vsy) / us) / Xs ≠ 0)
    (hne2 : Xs - (Xs - 1) * exp ((-ts) / ((Xs - 1) * taus)) ≠ 0) :
    csy * deriv (fun ts ↦ vsy + us * log (Xs - (Xs - 1) * exp ((-ts) / ((Xs - 1) * taus)))) ts = csy * us / taus * (exp ((-vsy) / us) / (Xs - (Xs - 1) * exp ((-ts) / ((Xs - 1) * taus))) - exp ((-vsy) / us) / Xs) / (exp ((-vsy) / us) - exp ((-vsy) / us) / Xs) := by
  have hder : HasDerivAt (fun ts ↦ vsy + us * log (Xs - (Xs - 1) * exp ((-ts) / ((Xs - 1) * taus)))) _ ts :=
    ((((((hasDerivAt_id' _).fun_neg.div_const ((Xs - 1) * taus)).exp.const_mul (Xs - 1)).const_sub Xs).log hne2).const_mul us).const_add vsy
  rw [hder.deriv]
  grind

/-- For X ≠ 1, the function x(t) = X − (X − 1) exp(−t/((X − 1)τ)) satisfies the linear form of the charging equation, τ dx/dt = (X − x)/(X − 1). -/
theorem exponential_solves_linearized_charging_equation (ts taus Xs : ℝ) (hts : 0 < ts) (htaus : 0 < taus) (hXs : 0 < Xs)
    (hne : (Xs - 1) * taus ≠ 0) (hne1 : Xs - 1 ≠ 0) :
    taus * deriv (fun ts ↦ Xs - (Xs - 1) * exp ((-ts) / ((Xs - 1) * taus))) ts = (Xs - (Xs - (Xs - 1) * exp ((-ts) / ((Xs - 1) * taus)))) / (Xs - 1) := by
  have hder : HasDerivAt (fun ts ↦ Xs - (Xs - 1) * exp ((-ts) / ((Xs - 1) * taus))) _ ts :=
    (((hasDerivAt_id' _).fun_neg.div_const ((Xs - 1) * taus)).exp.const_mul (Xs - 1)).const_sub Xs
  rw [hder.deriv]
  field_simp
  ring

/-- For z = t/τ > 0, the quotient (1 + z) ln(1 + z)/z of the creep logarithm ln(1 + t/τ) and the fraction t/(t + τ) has the derivative (z − ln(1 + z))/z² with respect to z. -/
theorem derivative_of_creep_logarithm_over_time_fraction (z : ℝ) (hz : 0 < z) :
    deriv (fun z ↦ (1 + z) * log (1 + z) / z) z = (z - log (1 + z)) / z ^ 2 := by
  have hder : HasDerivAt (fun z ↦ (1 + z) * log (1 + z) / z) _ z :=
    (((hasDerivAt_id' _).const_add 1).fun_mul (((hasDerivAt_id' _).const_add 1).log (by positivity))).fun_div (hasDerivAt_id' _) (by positivity)
  rw [hder.deriv]
  field_simp
  ring

/-- At fixed time t and initial rate r, the derivative of the voltage rise U ln(1 + rt/U) with respect to the thermal voltage U is ln(1 + rt/U) − t/(t + U/r). -/
theorem creep_sensitivity_to_thermal_voltage (ts us rs : ℝ) (hts : 0 < ts) (hus : 0 < us) (hrs : 0 < rs) :
    deriv (fun us ↦ us * log (1 + rs * ts / us)) us = log (1 + rs * ts / us) - ts / (ts + us / rs) := by
  have hder : HasDerivAt (fun us ↦ us * log (1 + rs * ts / us)) _ us :=
    (hasDerivAt_id' _).fun_mul ((((hasDerivAt_const _ (rs * ts)).fun_div (hasDerivAt_id' _) (by positivity)).const_add 1).log (by positivity))
  rw [hder.deriv]
  field_simp
  ring

/-- At fixed time t and thermal voltage U, r times the derivative of the voltage rise U ln(1 + rt/U) with respect to the initial rate r equals U t/(t + U/r). -/
theorem creep_sensitivity_to_log_initial_rate (ts us rs : ℝ) (hts : 0 < ts) (hus : 0 < us) (hrs : 0 < rs) :
    rs * deriv (fun rs ↦ us * log (1 + rs * ts / us)) rs = us * ts / (ts + us / rs) := by
  have hder : HasDerivAt (fun rs ↦ us * log (1 + rs * ts / us)) _ rs :=
    (((((hasDerivAt_id' _).mul_const ts).div_const us).const_add 1).log (by positivity)).const_mul us
  rw [hder.deriv]
  field_simp
  ring

end LogarithmicCreepOfAGainCell
